import Mathlib

/-!
# Grain growth into a coarsening fine-grained film

Cylindrical grains of radius r grow through a film of thickness hh, consuming a fine-grained matrix. Every boundary, including the growth front, has energy g per unit area. The matrix is an isotropic boundary network storing energy 2g/(mean linear intercept) per unit volume. In the first theorem, l0 is this intercept, held fixed.

In the second, l0 is the intercept at time t = 0 and Lt = √(l0² + k t) the intercept at time t, with coarsening constant k. All growing grains are present from t = 0 at random positions. Their fronts move at a speed proportional to 1/Lt, with front curvature neglected. For the transformed fraction X, the local Avrami exponent d ln(−ln(1 − X))/d ln t is then 1 + l0/Lt.
-/

open Real

namespace GrainGrowthIntoACoarseningFine

/-- For a cylindrical grain with energy 2πr·hh·g − πr²·hh·2g/l0 relative to the film without it, the energy released per unit volume swept by the front is 2g/l0 − g/r. -/
theorem energy_released_per_swept_volume (g l0 r hh : ℝ) (hg : 0 < g) (hl0 : 0 < l0) (hr : 0 < r) (hhh : 0 < hh) :
    (-deriv (fun r ↦ 2 * π * r * hh * g - π * r ^ 2 * hh * 2 * g / l0) r) / (2 * π * r * hh) = 2 * g / l0 - g / r := by
  have hder : HasDerivAt (fun r ↦ 2 * π * r * hh * g - π * r ^ 2 * hh * 2 * g / l0) _ r :=
    ((((hasDerivAt_id' _).const_mul (2 * π)).mul_const hh).mul_const g).fun_sub (((((((hasDerivAt_id' _).fun_pow 2).const_mul π).mul_const hh).mul_const 2).mul_const g).div_const l0)
  rw [hder.deriv]
  field_simp
  ring

/-- The derivative of the local Avrami exponent 1 + l0/Lt with respect to ln t is −(w − w³)/2, where w = l0/Lt is the ratio of the initial to the current intercept. -/
theorem avrami_exponent_log_time_derivative (t k l0 Lt : ℝ) (ht : 0 < t) (hk : 0 < k) (hl0 : 0 < l0) (eLt : Lt = √(l0 ^ 2 + k * t)) :
    t * deriv (fun t ↦ 1 + l0 / √(l0 ^ 2 + k * t)) t = (-(l0 / Lt - (l0 / Lt) ^ 3)) / 2 := by
  subst eLt
  have hder : HasDerivAt (fun t ↦ 1 + l0 / √(l0 ^ 2 + k * t)) _ t :=
    ((hasDerivAt_const _ l0).fun_div ((((hasDerivAt_id' _).const_mul k).const_add (l0 ^ 2)).sqrt (by positivity)) (by positivity)).const_add 1
  rw [hder.deriv]
  field_simp
  rw [Real.sq_sqrt (by positivity)]
  ring

end GrainGrowthIntoACoarseningFine
